import Mathlib

/-!
# Weibull slope from dielectric breakdown times of devices with several areas

Devices sharing one dielectric, voltage and temperature fail independently at their first breakdown path. Paths form a Poisson process with mean number (A/A₀)(t/η₀)^bs in area A by time t, so lifetimes are Weibull distributed with slope bs; η₀ is the characteristic life at reference area A₀. With time unit t₀, ys = ln(t/t₀), xs = ln(A/A₀) and cs = bs·ln(η₀/t₀). The reduced variable zs = bs·ys + xs − cs has density g(zs) = exp(zs − exp zs).

x1, x2, x3 are log-areas ln(A/A₀), and xlo, xhi are the lower and upper limits of the available log-areas; alongside these limits, xs means the mean log-area. For two areas A₁ < A₂ with characteristic lives η₁, η₂, area A₁ has log-area x1 and holds a fraction ps of the devices, Ds = ln(A₂/A₁), and ds = ln(η₁/η₂). Poisson area scaling gives ds = Ds/bs.
-/

open Real

namespace WeibullSlopeFromDielectricBreakdownTimes

/-- The derivative of the failure probability 1 − exp(−exp zs) with respect to the log-lifetime ys is bs·g(zs), where zs = bs·ys + xs − cs. -/
theorem log_lifetime_density (bs ys xs cs : ℝ) (hbs : 0 < bs) :
    deriv (fun ys ↦ 1 - exp (-exp (bs * ys + xs - cs))) ys = bs * exp (bs * ys + xs - cs - exp (bs * ys + xs - cs)) := by
  have hder : HasDerivAt (fun ys ↦ 1 - exp (-exp (bs * ys + xs - cs))) _ ys :=
    ((((hasDerivAt_id' _).const_mul bs).add_const xs).sub_const cs).exp.fun_neg.exp.const_sub 1
  rw [hder.deriv]
  simp only [Real.exp_add, Real.exp_sub, Real.exp_neg]
  field_simp

/-- At fixed cs, the derivative of one device's log-likelihood ln bs + zs − exp zs with respect to the slope bs is 1/bs + ys·(1 − exp zs), where zs = bs·ys + xs − cs. -/
theorem score_for_slope (bs ys xs cs : ℝ) (hbs : 0 < bs) :
    deriv (fun bs ↦ log bs + bs * ys + xs - cs - exp (bs * ys + xs - cs)) bs = 1 / bs + ys * (1 - exp (bs * ys + xs - cs)) := by
  have hder : HasDerivAt (fun bs ↦ log bs + bs * ys + xs - cs - exp (bs * ys + xs - cs)) _ bs :=
    (((((hasDerivAt_id' _).log (by positivity)).fun_add ((hasDerivAt_id' _).mul_const ys)).add_const xs).sub_const cs).fun_sub ((((hasDerivAt_id' _).mul_const ys).add_const xs).sub_const cs).exp
  rw [hder.deriv]
  ring

/-- At fixed slope, the derivative of one device's log-likelihood ln bs + zs − exp zs with respect to cs is −(1 − exp zs), where zs = bs·ys + xs − cs. -/
theorem score_for_scale_parameter (bs ys xs cs : ℝ) (hbs : 0 < bs) :
    deriv (fun cs ↦ log bs + bs * ys + xs - cs - exp (bs * ys + xs - cs)) cs = -(1 - exp (bs * ys + xs - cs)) := by
  have hder : HasDerivAt (fun cs ↦ log bs + bs * ys + xs - cs - exp (bs * ys + xs - cs)) _ cs :=
    ((hasDerivAt_id' _).const_sub (log bs + bs * ys + xs)).fun_sub ((hasDerivAt_id' _).const_sub (bs * ys + xs)).exp
  rw [hder.deriv]
  ring

/-- The derivative of the density g with respect to the reduced variable zs is (1 − exp zs)·g(zs). -/
theorem deriv_reduced_density (zs : ℝ) :
    deriv (fun zs ↦ exp (zs - exp zs)) zs = (1 - exp zs) * exp (zs - exp zs) := by
  have hder : HasDerivAt (fun zs ↦ exp (zs - exp zs)) _ zs :=
    ((hasDerivAt_id' _).fun_sub (hasDerivAt_id' _).exp).exp
  rw [hder.deriv]
  ring

/-- The derivative of zs·g(zs) with respect to zs is (1 + zs·(1 − exp zs))·g(zs). -/
theorem deriv_reduced_variable_times_density (zs : ℝ) :
    deriv (fun zs ↦ zs * exp (zs - exp zs)) zs = (1 + zs * (1 - exp zs)) * exp (zs - exp zs) := by
  have hder : HasDerivAt (fun zs ↦ zs * exp (zs - exp zs)) _ zs :=
    (hasDerivAt_id' _).fun_mul ((hasDerivAt_id' _).fun_sub (hasDerivAt_id' _).exp).exp
  rw [hder.deriv]
  ring

/-- For three devices with log-areas x1, x2, x3, the average of (x − xlo)(xhi − x) over their log-areas x equals the same product at the mean log-area minus the variance of the log-areas, taken with divisor 3. -/
theorem mean_product_of_distances_to_limits_three_devices (x1 x2 x3 xlo xhi : ℝ) :
    ((x1 - xlo) * (xhi - x1) + (x2 - xlo) * (xhi - x2) + (x3 - xlo) * (xhi - x3)) / 3 = ((x1 + x2 + x3) / 3 - xlo) * (xhi - (x1 + x2 + x3) / 3) - ((x1 ^ 2 + x2 ^ 2 + x3 ^ 2) / 3 - ((x1 + x2 + x3) / 3) ^ 2) := by
  ring

/-- A quarter of the squared log-area range exceeds the product (xs − xlo)(xhi − xs) by the squared distance of the mean log-area xs from the midpoint of the range. -/
theorem quarter_range_sq_sub_product_eq_midpoint_offset_sq (xs xlo xhi : ℝ) :
    (xhi - xlo) ^ 2 / 4 - (xs - xlo) * (xhi - xs) = (xs - (xlo + xhi) / 2) ^ 2 := by
  ring

/-- When fractions ps and 1 − ps of the devices have log-areas x1 and x1 + Ds, the variance of the log-area is ps·(1 − ps)·Ds². -/
theorem log_area_variance_two_areas (Ds x1 ps : ℝ) (hDs : 0 < Ds) (hps : 0 < ps) :
    ps * x1 ^ 2 + (1 - ps) * (x1 + Ds) ^ 2 - (ps * x1 + (1 - ps) * (x1 + Ds)) ^ 2 = ps * (1 - ps) * Ds ^ 2 := by
  ring

/-- The squared derivative of the slope estimate Ds/ds with respect to the shift ds, taken at ds = Ds/bs and divided by ps·(1 − ps)·bs², the information per device on ds, equals bs²/(ps·(1 − ps)·Ds²). -/
theorem delta_method_expression_for_slope_from_shift (bs Ds ps : ℝ) (hbs : 0 < bs) (hDs : 0 < Ds) (hps : 0 < ps)
    (hne : ps * (1 - ps) * bs ^ 2 ≠ 0) (hne1 : ps * (1 - ps) * Ds ^ 2 ≠ 0) :
    (deriv (fun ds ↦ Ds / ds) (Ds / bs)) ^ 2 / (ps * (1 - ps) * bs ^ 2) = bs ^ 2 / (ps * (1 - ps) * Ds ^ 2) := by
  have hder : HasDerivAt (fun ds ↦ Ds / ds) _ (Ds / bs) :=
    (hasDerivAt_const _ Ds).fun_div (hasDerivAt_id' _) (by positivity)
  rw [hder.deriv]
  field_simp
  ring

end WeibullSlopeFromDielectricBreakdownTimes
